import Mathlib

/-!
# Hydrogen pressure between a plasma source and its collector mirror

Uniform hydrogen at pressure p and fixed temperature absorbs a plasma source's radiation and keeps debris from its collector mirror. The mirror is swapped at a fixed deposit thickness, and each swap takes the same time.

In the first theorem, n1 is the gas number density, c1 the absorption cross-section per molecule and x the path length in the gas.

In the second, the gas transmits the fraction exp(−a·p) of the radiation and lets through the fraction exp(−(a + b)·p) of the debris. r is the swap time divided by the collector's running life without gas.

In the third, x is the ratio of swap time to running time at the pressure of greatest average output, and y = exp(s·δ) + exp(−s·δ), where s is the debris coefficient (a + b above) and δ a pressure offset from that optimum.
-/

open Real

namespace HydrogenPressureBetweenAPlasmaSource

/-- The derivative of the transmitted fraction exp(−n1·c1·x) with respect to path length is −n1·c1 times that fraction. -/
theorem deriv_transmitted_fraction_wrt_path_length (x n1 c1 : ℝ) (hx : 0 < x) (hn1 : 0 < n1) (hc1 : 0 < c1) :
    deriv (fun x ↦ exp ((-n1) * c1 * x)) x = (-n1) * c1 * exp ((-n1) * c1 * x) := by
  have hder : HasDerivAt (fun x ↦ exp ((-n1) * c1 * x)) _ x :=
    ((hasDerivAt_id' _).const_mul ((-n1) * c1)).exp
  rw [hder.deriv]
  ring

/-- The derivative with respect to pressure of the logarithm of the relative average output, exp(−a·p)/(1 + r·exp(−(a + b)·p)), is the sum of an absorption term −a and a positive term from the longer collector life. -/
theorem deriv_log_average_output_wrt_pressure (a b r p : ℝ) (ha : 0 < a) (hb : 0 < b) (hr : 0 < r) (hp : 0 < p) :
    deriv (fun p ↦ log (exp ((-a) * p) / (1 + r * exp ((-(a + b)) * p)))) p = (-a) + (a + b) * r * exp ((-(a + b)) * p) / (1 + r * exp ((-(a + b)) * p)) := by
  have hder : HasDerivAt (fun p ↦ log (exp ((-a) * p) / (1 + r * exp ((-(a + b)) * p)))) _ p :=
    (((hasDerivAt_id' _).const_mul (-a)).exp.fun_div ((((hasDerivAt_id' _).const_mul (-(a + b))).exp.const_mul r).const_add 1) (by positivity)).log (by positivity)
  rw [hder.deriv]
  field_simp
  ring

/-- The fractions of time lost to swaps at pressures δ above and δ below the optimum add up to (2x² + x·y)/(1 + x² + x·y). The derivative of this expression with respect to y, at fixed x, is x·(1 − x²)/(1 + x² + x·y)². -/
theorem deriv_sum_of_swap_time_fractions (x y : ℝ) (hx : 0 < x) (hy : 0 < y) :
    deriv (fun y ↦ (2 * x ^ 2 + x * y) / (1 + x ^ 2 + x * y)) y = x * (1 - x ^ 2) / (1 + x ^ 2 + x * y) ^ 2 := by
  have hder : HasDerivAt (fun y ↦ (2 * x ^ 2 + x * y) / (1 + x ^ 2 + x * y)) _ y :=
    (((hasDerivAt_id' _).const_mul x).const_add (2 * x ^ 2)).fun_div (((hasDerivAt_id' _).const_mul x).const_add (1 + x ^ 2)) (by positivity)
  rw [hder.deriv]
  ring

end HydrogenPressureBetweenAPlasmaSource
